import Mathlib

/-!
# Escape probability of a DRAM row under random sampling

A DRAM bank is protected against row disturbance by a sampler. Time is divided into refresh intervals with m activation slots each, and a slot holds one activation of one row or is empty. The activation schedule is fixed in advance. In each interval the sampler chooses one slot, all slots being equally likely, and choices in different intervals are independent. If the chosen slot holds an activation of the row considered, the neighbours of that row are refreshed; otherwise the row escapes the interval. The symbols a and b are the numbers of activations of this row in single intervals, so that 1 - a/m and 1 - b/m are the probabilities of escaping them. The probability of escaping two intervals is the product of their factors.
-/

open Real

namespace EscapeProbabilityOfADramRow

/-- When one activation is moved from an interval with a activations to an interval with b activations, the probability of escaping both intervals changes by (a - b - 1)/m². -/
theorem escape_probability_change_on_moving_one_activation (a b m : ℝ) (ha : 0 < a) (hb : 0 < b) (hm : 0 < m) :
    (1 - (a - 1) / m) * (1 - (b + 1) / m) - (1 - a / m) * (1 - b / m) = (a - b - 1) / m ^ 2 := by
  ring

/-- The probability of escaping both an interval with a activations and an interval with one activation equals the probability of escaping a single interval with a + 1 activations, plus a/m². -/
theorem escape_probability_with_one_activation_split_off (a m : ℝ) (ha : 0 < a) (hm : 0 < m) :
    (1 - a / m) * (1 - 1 / m) = 1 - (a + 1) / m + a / m ^ 2 := by
  ring

end EscapeProbabilityOfADramRow
